import Mathlib

/-!
# Oxygen coverage of a sputtered zirconium target

Argon ions sputter a Zr target while O₂ binds to its surface in a single layer of sites, one atom per site. All parameters are constant in time. Nx is the number of sites per area, Fx the flux of O₂ molecules, al the probability that a molecule striking bare metal reacts and leaves both atoms, jx the ion flux, and Yx the mean number of oxygen atoms removed per ion at full coverage. The filled fraction of sites is c0 at time zero and cov at time t; cinf is its steady value and lam its relaxation rate.

For a patch of two sites, a is the rate of split molecules, each offering one atom to both sites, and b is the rate per site of emptying by ions, each ion event selecting one site. q0, q1 and q2 are the steady-state probabilities of zero, one and two filled sites.
-/

open Real

namespace OxygenCoverageOfASputteredZirconium

/-- For the exponential coverage law, the rate of change of bound oxygen per area equals the gain from O₂ on the bare fraction minus the loss by sputtering from the filled fraction. -/
theorem exponential_coverage_satisfies_oxygen_balance (t c0 al Fx jx Yx Nx cinf lam cov : ℝ) (ht : 0 < t) (hc0 : 0 < c0) (hal : 0 < al)
    (hFx : 0 < Fx) (hjx : 0 < jx) (hYx : 0 < Yx) (hNx : 0 < Nx)
    (ecinf : cinf = 2 * al * Fx / (2 * al * Fx + jx * Yx))
    (elam : lam = (2 * al * Fx + jx * Yx) / Nx)
    (ecov : cov = cinf + (c0 - cinf) * exp ((-lam) * t)) :
    Nx * deriv (fun t ↦ 2 * al * Fx / (2 * al * Fx + jx * Yx) + (c0 - 2 * al * Fx / (2 * al * Fx + jx * Yx)) * exp ((-((2 * al * Fx + jx * Yx) / Nx)) * t)) t = 2 * al * Fx * (1 - cov) - jx * Yx * cov := by
  subst ecov elam ecinf
  have hder : HasDerivAt (fun t ↦ 2 * al * Fx / (2 * al * Fx + jx * Yx) + (c0 - 2 * al * Fx / (2 * al * Fx + jx * Yx)) * exp ((-((2 * al * Fx + jx * Yx) / Nx)) * t)) _ t :=
    (((hasDerivAt_id' _).const_mul (-((2 * al * Fx + jx * Yx) / Nx))).exp.const_mul (c0 - 2 * al * Fx / (2 * al * Fx + jx * Yx))).const_add (2 * al * Fx / (2 * al * Fx + jx * Yx))
  rw [hder.deriv]
  field_simp
  ring

/-- At time zero, the exponential coverage law gives the initial coverage c0. -/
theorem coverage_at_time_zero (c0 al Fx jx Yx Nx : ℝ) (hc0 : 0 < c0) (hal : 0 < al) (hFx : 0 < Fx) (hjx : 0 < jx)
    (hYx : 0 < Yx) (hNx : 0 < Nx) :
    2 * al * Fx / (2 * al * Fx + jx * Yx) + (c0 - 2 * al * Fx / (2 * al * Fx + jx * Yx)) * exp ((-((2 * al * Fx + jx * Yx) / Nx)) * 0) = c0 := by
  norm_num

/-- With the oxygen flux set to zero, the coverage law reduces to an exponential decay from c0 at the rate jx·Yx/Nx. -/
theorem coverage_decay_without_oxygen (t c0 al jx Yx Nx : ℝ) (ht : 0 < t) (hc0 : 0 < c0) (hal : 0 < al) (hjx : 0 < jx)
    (hYx : 0 < Yx) (hNx : 0 < Nx) (hne : 2 * al * 0 + jx * Yx ≠ 0) :
    2 * al * 0 / (2 * al * 0 + jx * Yx) + (c0 - 2 * al * 0 / (2 * al * 0 + jx * Yx)) * exp ((-((2 * al * 0 + jx * Yx) / Nx)) * t) = c0 * exp ((-jx) * Yx * t / Nx) := by
  ring

/-- The relaxation time Nx/(2·al·Fx + jx·Yx) can be written in terms of ZrO₂ units, with Nx/2 units per area and a yield of Yx/2 units per ion, and the factor 2 before al·Fx then drops out. -/
theorem relaxation_time_in_oxide_units (al Fx jx Yx Nx : ℝ) (hal : 0 < al) (hFx : 0 < Fx) (hjx : 0 < jx) (hYx : 0 < Yx)
    (hNx : 0 < Nx) :
    Nx / (2 * al * Fx + jx * Yx) = Nx / 2 / (al * Fx + jx * (Yx / 2)) := by
  field_simp

/-- The given steady-state probabilities of zero, one and two filled sites add up to 1. -/
theorem two_site_probabilities_sum_to_one (a b q0 q1 q2 : ℝ) (ha : 0 < a) (hb : 0 < b)
    (eq0 : q0 = 2 * b ^ 2 / ((a + b) * (a + 2 * b)))
    (eq1 : q1 = 2 * a * b / ((a + b) * (a + 2 * b))) (eq2 : q2 = a / (a + 2 * b)) :
    q0 + q1 + q2 = 1 := by
  subst eq2 eq1 eq0
  field_simp
  ring

/-- The expected filled fraction of the two-site patch, q1/2 + q2, is a/(a + b). -/
theorem two_site_expected_coverage (a b q1 q2 : ℝ) (ha : 0 < a) (hb : 0 < b)
    (eq1 : q1 = 2 * a * b / ((a + b) * (a + 2 * b))) (eq2 : q2 = a / (a + 2 * b)) :
    q1 / 2 + q2 = a / (a + b) := by
  subst eq2 eq1
  field_simp
  ring

/-- The probability that both sites are filled differs from the square of the expected coverage a/(a + b) by a·b²/((a + 2b)·(a + b)²). -/
theorem two_site_excess_probability_both_filled (a b q2 : ℝ) (ha : 0 < a) (hb : 0 < b) (eq2 : q2 = a / (a + 2 * b)) :
    q2 - (a / (a + b)) ^ 2 = a * b ^ 2 / ((a + 2 * b) * (a + b) ^ 2) := by
  subst eq2
  field_simp
  ring

end OxygenCoverageOfASputteredZirconium
